import Mathlib

/-!
# The Arctic curve of the domain-wall six-vertex model by the tangent method

Consider the N×N domain-wall six-vertex model with weights a=b=1 and gam=c², as N→∞. The premise is that the outermost path, with its exit moved into rows added below, leaves the south-west Arctic arc tangentially. The arc is then the envelope of the escape lines x+m·y=r, where x=column/N and y=row/N.

Here z is the generating-function variable and r(z) the line's intercept on y=0. gfun=g(z) is the factor per south step in one path's generating function over east steps, and mfun=m(z) is the path's ratio of east to south steps.

At the free-fermion point (gam=2), rF is r, mF is m, and (xF, yF) is the arc point. At the ice point (gam=1), mI is m; in terms of the parameter xi=r, zX is z, mX is m, and (xX, yX) is the arc point. (v, w) is a general point (x, y).
-/

open Real

namespace TheArcticCurveOfTheDomain

/-- For g(z) = (1 + (gam − 1)z)/(1 − z), the quantity z·g′(z)/g(z) equals the step ratio m(z) = gam·z/((1 − z)(1 + (gam − 1)z)). -/
theorem step_ratio_from_log_derivative (z gam gfun mfun : ℝ) (hz : 0 < z) (hgam : 0 < gam) (hne : 1 - z ≠ 0)
    (hne1 : (1 - z) * (1 + (gam - 1) * z) ≠ 0) (hne2 : gfun ≠ 0)
    (egfun : gfun = (1 + (gam - 1) * z) / (1 - z))
    (emfun : mfun = gam * z / ((1 - z) * (1 + (gam - 1) * z))) :
    z * deriv (fun z ↦ (1 + (gam - 1) * z) / (1 - z)) z / gfun = mfun := by
  subst emfun egfun
  have hder : HasDerivAt (fun z ↦ (1 + (gam - 1) * z) / (1 - z)) _ z :=
    (((hasDerivAt_id' _).const_mul (gam - 1)).const_add 1).fun_div ((hasDerivAt_id' _).const_sub 1) hne
  rw [hder.deriv]
  field_simp
  ring

/-- The derivative of the step ratio m with respect to z is gam·(1 + (gam − 1)z²)/((1 − z)²(1 + (gam − 1)z)²). -/
theorem step_ratio_derivative (z gam : ℝ) (hz : 0 < z) (hgam : 0 < gam) (hne : (1 - z) * (1 + (gam - 1) * z) ≠ 0)
    (hne1 : (1 - z) ^ 2 * (1 + (gam - 1) * z) ^ 2 ≠ 0) :
    deriv (fun z ↦ gam * z / ((1 - z) * (1 + (gam - 1) * z))) z = gam * (1 + (gam - 1) * z ^ 2) / ((1 - z) ^ 2 * (1 + (gam - 1) * z) ^ 2) := by
  have hder : HasDerivAt (fun z ↦ gam * z / ((1 - z) * (1 + (gam - 1) * z))) _ z :=
    ((hasDerivAt_id' _).const_mul gam).fun_div (((hasDerivAt_id' _).const_sub 1).fun_mul (((hasDerivAt_id' _).const_mul (gam - 1)).const_add 1)) hne
  rw [hder.deriv]
  ring

/-- For z > 0, z times the derivative of ln((1 + z)/2) with respect to z equals the free-fermion intercept z/(1 + z). -/
theorem free_fermion_intercept_from_log_derivative (z rF : ℝ) (hz : 0 < z) (erF : rF = z / (1 + z)) :
    z * deriv (fun z ↦ log ((1 + z) / 2)) z = rF := by
  subst erF
  have hder : HasDerivAt (fun z ↦ log ((1 + z) / 2)) _ z :=
    (((hasDerivAt_id' _).const_add 1).div_const 2).log (by positivity)
  rw [hder.deriv]
  field_simp

/-- At gam = 2 the step ratio reduces to 2z/(1 − z²). -/
theorem free_fermion_step_ratio (z mF : ℝ) (hz : 0 < z) (hne : 1 - z ^ 2 ≠ 0) (hne1 : (1 - z) * (1 + (2 - 1) * z) ≠ 0)
    (emF : mF = 2 * z / (1 - z ^ 2)) :
    2 * z / ((1 - z) * (1 + (2 - 1) * z)) = mF := by
  subst emF
  ring

/-- The free-fermion arc point xF = z²/(1 + z²), yF = (1 − z)²/(2(1 + z²)) lies on the circle of radius 1/2 centred at (1/2, 1/2). -/
theorem free_fermion_arc_on_circle (z xF yF : ℝ) (hz : 0 < z) (exF : xF = z ^ 2 / (1 + z ^ 2))
    (eyF : yF = (1 - z) ^ 2 / (2 * (1 + z ^ 2))) :
    (xF - 1 / 2) ^ 2 + (yF - 1 / 2) ^ 2 = 1 / 4 := by
  subst eyF exF
  field_simp
  ring

/-- The free-fermion arc point satisfies 4x(1 − x) + 4y(1 − y) = 1. -/
theorem free_fermion_arc_quadratic_equation (z xF yF : ℝ) (hz : 0 < z) (exF : xF = z ^ 2 / (1 + z ^ 2))
    (eyF : yF = (1 - z) ^ 2 / (2 * (1 + z ^ 2))) :
    4 * xF * (1 - xF) + 4 * yF * (1 - yF) = 1 := by
  subst eyF exF
  field_simp
  ring

/-- At gam = 1 the step ratio reduces to z/(1 − z). -/
theorem ice_point_step_ratio (z mI : ℝ) (hz : 0 < z) (hne : 1 - z ≠ 0) (hne1 : (1 - z) * (1 + (1 - 1) * z) ≠ 0)
    (emI : mI = z / (1 - z)) :
    1 * z / ((1 - z) * (1 + (1 - 1) * z)) = mI := by
  subst emI
  ring

/-- With z = xi(2 − xi)/(1 − xi²), the ice-point step ratio z/(1 − z) equals xi(2 − xi)/(1 − 2xi). -/
theorem ice_point_step_ratio_in_terms_of_intercept (xi mX zX : ℝ) (hxi : 0 < xi) (hne : 1 - 2 * xi ≠ 0) (hne1 : 1 - xi ^ 2 ≠ 0)
    (hne2 : 1 - zX ≠ 0) (emX : mX = xi * (2 - xi) / (1 - 2 * xi))
    (ezX : zX = xi * (2 - xi) / (1 - xi ^ 2)) :
    zX / (1 - zX) = mX := by
  subst ezX emX
  field_simp
  ring

/-- Multiplied by 1 − 2xi, the ice-point escape-line expression v + mX·w − xi becomes the quadratic (2 − w)xi² + (2w − 2v − 1)xi + v. -/
theorem ice_point_escape_line_quadratic_in_intercept (xi v w mX : ℝ) (hxi : 0 < xi) (hv : 0 < v) (hw : 0 < w) (hne : 1 - 2 * xi ≠ 0)
    (emX : mX = xi * (2 - xi) / (1 - 2 * xi)) :
    (1 - 2 * xi) * (v + mX * w - xi) = (2 - w) * xi ^ 2 + (2 * w - 2 * v - 1) * xi + v := by
  subst emX
  field_simp
  ring

/-- The discriminant of the escape-line quadratic in xi equals 1 − (4v(1 − v) + 4w(1 − w) + 4vw). -/
theorem ice_point_escape_line_discriminant (v w : ℝ) (hv : 0 < v) (hw : 0 < w) :
    (2 * w - 2 * v - 1) ^ 2 - 4 * v * (2 - w) = 1 - (4 * v * (1 - v) + 4 * w * (1 - w) + 4 * v * w) := by
  ring

/-- The ice-point arc point xX = 3xi²/(2(1 − xi + xi²)), yX = (1 − 2xi)²/(2(1 − xi + xi²)) lies on the ellipse 4x(1 − x) + 4y(1 − y) + 4xy = 1. -/
theorem ice_point_arc_on_ellipse (xi xX yX : ℝ) (hxi : 0 < xi) (hne : 2 * (1 - xi + xi ^ 2) ≠ 0)
    (exX : xX = 3 * xi ^ 2 / (2 * (1 - xi + xi ^ 2)))
    (eyX : yX = (1 - 2 * xi) ^ 2 / (2 * (1 - xi + xi ^ 2))) :
    4 * xX * (1 - xX) + 4 * yX * (1 - yX) + 4 * xX * yX = 1 := by
  subst eyX exX
  grind

/-- In the diagonal coordinates x + y and x − y, the free-fermion arc point satisfies (x + y − 1)² + (x − y)² = 1/2. -/
theorem free_fermion_arc_in_diagonal_coordinates (z xF yF : ℝ) (hz : 0 < z) (exF : xF = z ^ 2 / (1 + z ^ 2))
    (eyF : yF = (1 - z) ^ 2 / (2 * (1 + z ^ 2))) :
    (xF + yF - 1) ^ 2 + (xF - yF) ^ 2 = 1 / 2 := by
  subst eyF exF
  field_simp
  ring

end TheArcticCurveOfTheDomain
